import Mathlib

/-!
# Shiba peak areas, impurity couplings and ground-state parity

A classical spin in an s-wave superconductor (uniform gap Δ, wide flat symmetric band, normal density of states ν per spin) adds V(n↑ + n↓) − J(n↑ − n↓) on one site. The dimensionless exchange and potential couplings are aa = πνJ and bb = πνV. The ground-state electron parity is the sign of the Pfaffian ratio P = 1 + bb² − aa².

The Shiba state has signed energy E, with xs = E/Δ and s = √(1 − xs²). In the zero-temperature local density of states, divided by its clean normal-state value, the peaks at ±E have areas S(±E) = πΔs³[1 + (aa ± bb)²]/(8aa²). Define Q = 2[S(E) + S(−E)]/(πΔs³) and ys = ½ ln[S(E)/S(−E)]. The couplings follow as aa = (cosh ys − xs)/s and bb = (sinh ys)/s. These relations are taken as given; the theorems are algebra and calculus steps.
-/

open Real

namespace ShibaPeakAreasImpurityCouplingsAnd

/-- For positive couplings, the factors 1 + (aa + bb)² and 1 + (aa − bb)² in the two peak areas have the product P² + 4aa². -/
theorem peak_area_factors_product (aa bb : ℝ) (haa : 0 < aa) (hbb : 0 < bb) :
    (1 + (aa + bb) ^ 2) * (1 + (aa - bb) ^ 2) = (1 + bb ^ 2 - aa ^ 2) ^ 2 + 4 * aa ^ 2 := by
  ring

/-- For positive couplings, the scaled sum of the peak areas, Q = [2 + (aa + bb)² + (aa − bb)²]/(4aa²), equals 1 + P/(2aa²). -/
theorem scaled_peak_area_sum_eq_one_add_pfaffian_term (aa bb : ℝ) (haa : 0 < aa) (hbb : 0 < bb) :
    (2 + (aa + bb) ^ 2 + (aa - bb) ^ 2) / (4 * aa ^ 2) = 1 + (1 + bb ^ 2 - aa ^ 2) / (2 * aa ^ 2) := by
  field_simp
  ring

/-- For ys > 0 and fixed 0 < xs < 1, the derivative of the inferred exchange coupling (cosh ys − xs)/s with respect to ys is (sinh ys)/s. -/
theorem exchange_coupling_deriv_wrt_half_log_area_ratio (ys xs : ℝ) (hys : 0 < ys) (hxs : 0 < xs) (hne : √(1 - xs ^ 2) ≠ 0) :
    deriv (fun ys ↦ (cosh ys - xs) / √(1 - xs ^ 2)) ys = sinh ys / √(1 - xs ^ 2) := by
  have hder : HasDerivAt (fun ys ↦ (cosh ys - xs) / √(1 - xs ^ 2)) _ ys :=
    ((hasDerivAt_id' _).cosh.sub_const xs).div_const (√(1 - xs ^ 2))
  rw [hder.deriv]
  ring

/-- For ys > 0 and fixed 0 < xs < 1, the derivative of the inferred potential coupling (sinh ys)/s with respect to ys is (cosh ys)/s. -/
theorem potential_coupling_deriv_wrt_half_log_area_ratio (ys xs : ℝ) (hys : 0 < ys) (hxs : 0 < xs) (hne : √(1 - xs ^ 2) ≠ 0) :
    deriv (fun ys ↦ sinh ys / √(1 - xs ^ 2)) ys = cosh ys / √(1 - xs ^ 2) := by
  have hder : HasDerivAt (fun ys ↦ sinh ys / √(1 - xs ^ 2)) _ ys :=
    (hasDerivAt_id' _).sinh.div_const (√(1 - xs ^ 2))
  rw [hder.deriv]
  ring

/-- For bb > 0, the critical exchange coupling √(1 + bb²), at which P vanishes, has the derivative bb/√(1 + bb²) with respect to the potential coupling bb. -/
theorem critical_exchange_coupling_deriv_wrt_potential_coupling (bb : ℝ) (hbb : 0 < bb) :
    deriv (fun bb ↦ √(1 + bb ^ 2)) bb = bb / √(1 + bb ^ 2) := by
  have hder : HasDerivAt (fun bb ↦ √(1 + bb ^ 2)) _ bb :=
    (((hasDerivAt_id' _).fun_pow 2).const_add 1).sqrt (by positivity)
  rw [hder.deriv]
  ring

end ShibaPeakAreasImpurityCouplingsAnd
